import Mathlib

/-!
# Phosphorus excess of GaP with vacancies on both sublattices

A GaP crystal has equally many Ga and P sites, and its only point defects are vacancies. av is the fraction of Ga sites that are vacant, and bv is the fraction of P sites that are vacant. The phosphorus excess per formula unit of lattice sites is av − bv.

The vacancies are neutral and do not interact, and the crystal is in equilibrium with P₂ vapour at fixed temperature and total pressure. The product av·bv is then a constant Kₛ. In the limit of small vacancy fractions, the excess divided by √Kₛ is 2 sinh(u/2). Here u = ln(p/p*), where p is the P₂ pressure and p* is the P₂ pressure at which the crystal is stoichiometric.
-/

open Real

namespace PhosphorusExcessOfGapWithVacancies

/-- The atomic fraction of phosphorus, (1 − bv)/(2 − av − bv), differs from one half by (av − bv)/(2(2 − av − bv)). -/
theorem phosphorus_atomic_fraction_sub_half (av bv : ℝ) (hav : 0 < av) (hbv : 0 < bv) (hne : 2 - av - bv ≠ 0)
    (hne1 : 2 * (2 - av - bv) ≠ 0) :
    (1 - bv) / (2 - av - bv) - 1 / 2 = (av - bv) / (2 * (2 - av - bv)) := by
  field_simp
  ring

/-- The derivative of the scaled phosphorus excess 2 sinh(u/2) with respect to the logarithmic pressure u is cosh(u/2). -/
theorem deriv_scaled_excess_wrt_log_pressure (u : ℝ) :
    deriv (fun u ↦ 2 * sinh (u / 2)) u = cosh (u / 2) := by
  have hder : HasDerivAt (fun u ↦ 2 * sinh (u / 2)) _ u :=
    ((hasDerivAt_id' _).div_const 2).sinh.const_mul 2
  rw [hder.deriv]
  ring

end PhosphorusExcessOfGapWithVacancies
